import Mathlib

/-!
# Two identities for a distillation column removing a heavy trace impurity from oxygen

A steady-state column of ideal stages, numbered from the top, removes a less volatile trace impurity from oxygen vapour fed at the bottom. Molar flows are constant, and a total condenser supplies product and reflux. In the theorems, a is the constant volatility of oxygen relative to the impurity, Rs is the reflux ratio (reflux flow over product flow), and As = a·Rs/(Rs + 1) is the impurity flow leaving a stage downward divided by that leaving it upward.

With trace equilibrium xₙ = a·yₙ between the liquid and vapour impurity mole fractions leaving stage n, the impurity balance gives yₙ₊₁ = As·yₙ + xP/(Rs + 1), where xP = y₁ is the product's impurity fraction. For As < 1, the purification factor (feed over product impurity fraction) stays below the ceiling 1/((Rs + 1)(1 − As)). The theorems prove two algebraic steps in this model.
-/

open Real

namespace TwoIdentitiesForADistillationColumn

/-- For positive a and Rs, the expression As + 1/(Rs + 1) − 1, which is the first step y₂ − y₁ in vapour impurity fraction down the column divided by xP, equals (1 − 1/a)·As. -/
theorem first_step_in_vapour_impurity_factorises (a Rs As : ℝ) (ha : 0 < a) (hRs : 0 < Rs) (eAs : As = a * Rs / (Rs + 1)) :
    As + 1 / (Rs + 1) - 1 = (1 - 1 / a) * As := by
  subst eAs
  field_simp
  ring

/-- For positive a and Rs, the expression (Rs + 1)(1 − As), which is the denominator of the purification ceiling when As < 1, equals 1 − Rs·(a − 1). -/
theorem purification_ceiling_denominator_in_reflux_and_volatility (a Rs As : ℝ) (ha : 0 < a) (hRs : 0 < Rs) (eAs : As = a * Rs / (Rs + 1)) :
    (Rs + 1) * (1 - As) = 1 - Rs * (a - 1) := by
  subst eAs
  field_simp
  ring

end TwoIdentitiesForADistillationColumn
